import Mathlib

/-!
# Trion in a one-dimensional contact model: even continuum states and their second-order term

A trion in a nanotube is modelled as two spin-singlet electrons on a line with an infinitely heavy hole at the origin. In scaled units the Hamiltonian is h = −½(∂₁² + ∂₂²) − δ(x₁) − δ(x₂) + λδ(x₁ − x₂), where λ, the ratio of repulsion to attraction strength, is treated as a perturbation. One electron, at position x, has the bound state exp(−|x|) and, for each wave number k > 0, an even continuum state χₖ(x) = (k cos kx − sin k|x|)/√(π(1 + k²)).

For two such states with wave numbers k and p, write PP = [4 + (k − p)²][4 + (k + p)²] and SS = 2 + k² + p²; their excitation energy above the unperturbed ground state is SS/2. Vee is their coupling to that state, ∫χₖχₚexp(−2|x|)dx, whose closed form is taken as a premise.
-/

open Real

namespace TrionInAOneDimensionalContact

/-- For k > 0, the expression (k cos kx − sin kx)/√(π(1 + k²)), which gives the even continuum state on x ≥ 0, has an x-derivative at x = 0 equal to minus its value there. This is the matching condition for an even state at the attractive contact potential −δ(x). -/
theorem even_continuum_state_contact_condition (k : ℝ) (hk : 0 < k) :
    deriv (fun x ↦ (k * cos (k * x) - sin (k * x)) / √(π * (1 + k ^ 2))) 0 = -((k * cos (k * 0) - sin (k * 0)) / √(π * (1 + k ^ 2))) := by
  have hder : HasDerivAt (fun x ↦ (k * cos (k * x) - sin (k * x)) / √(π * (1 + k ^ 2))) _ 0 :=
    ((((hasDerivAt_id' _).const_mul k).cos.const_mul k).fun_sub ((hasDerivAt_id' _).const_mul k).sin).div_const (√(π * (1 + k ^ 2)))
  rw [hder.deriv]
  simp
  ring

/-- Given Vee = 4kp·SS/[π·PP·√((1 + k²)(1 + p²))] with k, p > 0, the squared even–even coupling divided by the excitation energy SS/2 equals 32k²p²/(π²·PP²) times the sum 1/(1 + k²) + 1/(1 + p²). -/
theorem even_even_second_order_integrand_splits (k p PP SS Vee : ℝ) (hk : 0 < k) (hp : 0 < p)
    (hne : π * PP * √((1 + k ^ 2) * (1 + p ^ 2)) ≠ 0) (hne1 : π ^ 2 * PP ^ 2 ≠ 0)
    (ePP : PP = (4 + (k - p) ^ 2) * (4 + (k + p) ^ 2)) (eSS : SS = 2 + k ^ 2 + p ^ 2)
    (eVee : Vee = 4 * k * p * SS / (π * PP * √((1 + k ^ 2) * (1 + p ^ 2)))) :
    2 * Vee ^ 2 / SS = 32 * k ^ 2 * p ^ 2 / (π ^ 2 * PP ^ 2) * (1 / (1 + k ^ 2) + 1 / (1 + p ^ 2)) := by
  subst eVee eSS ePP
  field_simp
  rw [Real.sq_sqrt (by positivity)]
  ring

end TrionInAOneDimensionalContact
